import Mathlib

/-!
# Shear waves in a Maxwell liquid: velocity correlation and spectrum

A transverse mode of wavenumber k in an equilibrium liquid of density ρ obeys linearised momentum conservation and Maxwell stress relaxation, with instantaneous shear modulus G∞, relaxation time ta (τ) and thermal white noise. Here t is time, w (ω) is angular frequency, Om is Ω = k√(G∞/ρ), Ga is Γ = 1/(2τ), and Ws is W = Ω² − 1/(2τ²).

For Ω < Γ the velocity autocorrelation function has two decay rates, la (λ₊) and lb (λ₋), equal to Γ ± √(Γ²−Ω²). For Ω > Γ it oscillates with damping rate Γ and angular frequency w1, which is ω₁ = √(Ω²−Γ²). The velocity spectrum is proportional to 1/P and the shear stress spectrum to ω²/P, where P = (ω²−Ω²)² + ω²/τ². These spectra and the correlation functions, normalised to 1 at time zero, are taken as given.
-/

open Real

namespace ShearWavesInAMaxwellLiquid

/-- For distinct positive decay rates and t > 0, the overdamped correlation function (λ₊ exp(−λ₋t) − λ₋ exp(−λ₊t))/(λ₊ − λ₋) has the time derivative −λ₊λ₋ (exp(−λ₋t) − exp(−λ₊t))/(λ₊ − λ₋). -/
theorem overdamped_correlation_time_derivative (t la lb : ℝ) (ht : 0 < t) (hla : 0 < la) (hlb : 0 < lb) (hne : la - lb ≠ 0) :
    deriv (fun t ↦ (la * exp ((-lb) * t) - lb * exp ((-la) * t)) / (la - lb)) t = (-la) * lb * (exp ((-lb) * t) - exp ((-la) * t)) / (la - lb) := by
  have hder : HasDerivAt (fun t ↦ (la * exp ((-lb) * t) - lb * exp ((-la) * t)) / (la - lb)) _ t :=
    ((((hasDerivAt_id' _).const_mul (-lb)).exp.const_mul la).fun_sub (((hasDerivAt_id' _).const_mul (-la)).exp.const_mul lb)).div_const (la - lb)
  rw [hder.deriv]
  ring

/-- The denominator P = (ω² − Ω²)² + ω²/τ² of the velocity spectrum equals (ω² − W)² + Ω⁴ − W², where W = Ω² − 1/(2τ²). -/
theorem spectrum_denominator_completed_square (ta w Om Ws : ℝ) (hta : 0 < ta) (hw : 0 < w) (hOm : 0 < Om)
    (eWs : Ws = Om ^ 2 - 1 / (2 * ta ^ 2)) :
    (w ^ 2 - Om ^ 2) ^ 2 + w ^ 2 / ta ^ 2 = (w ^ 2 - Ws) ^ 2 + Om ^ 4 - Ws ^ 2 := by
  subst eWs
  ring

/-- In the oscillating regime the denominator P, written with Ω² = ω₁² + Γ² and 1/τ = 2Γ, equals ((ω − ω₁)² + Γ²)((ω + ω₁)² + Γ²). This is the product of the denominators of two Lorentzians of half-width Γ centred at ±ω₁. -/
theorem spectrum_denominator_factors_into_lorentzian_denominators (w Ga w1 : ℝ) (hw : 0 < w) (hGa : 0 < Ga) (hw1 : 0 < w1) :
    (w ^ 2 - w1 ^ 2 - Ga ^ 2) ^ 2 + 4 * Ga ^ 2 * w ^ 2 = ((w - w1) ^ 2 + Ga ^ 2) * ((w + w1) ^ 2 + Ga ^ 2) := by
  ring

/-- With Ω = √(ω₁² + Γ²) and τ = 1/(2Γ), the parameter W = Ω² − 1/(2τ²) equals ω₁² − Γ², the squared angular frequency of oscillation minus the squared damping rate. -/
theorem peak_parameter_eq_frequency_sq_sub_damping_sq (Ga w1 : ℝ) (hGa : 0 < Ga) (hw1 : 0 < w1) :
    (√(w1 ^ 2 + Ga ^ 2)) ^ 2 - 1 / (2 * (1 / (2 * Ga)) ^ 2) = w1 ^ 2 - Ga ^ 2 := by
  field_simp
  rw [Real.sq_sqrt (by positivity)]
  ring

/-- For t > 0, the oscillating correlation function exp(−Γt)(cos ω₁t + (Γ/ω₁) sin ω₁t) has the time derivative −((ω₁² + Γ²)/ω₁) exp(−Γt) sin ω₁t. -/
theorem oscillating_correlation_time_derivative (Ga w1 t : ℝ) (hGa : 0 < Ga) (hw1 : 0 < w1) (ht : 0 < t) :
    deriv (fun t ↦ exp ((-Ga) * t) * (cos (w1 * t) + Ga / w1 * sin (w1 * t))) t = (-(w1 ^ 2 + Ga ^ 2)) / w1 * exp ((-Ga) * t) * sin (w1 * t) := by
  have hder : HasDerivAt (fun t ↦ exp ((-Ga) * t) * (cos (w1 * t) + Ga / w1 * sin (w1 * t))) _ t :=
    ((hasDerivAt_id' _).const_mul (-Ga)).exp.fun_mul (((hasDerivAt_id' _).const_mul w1).cos.fun_add (((hasDerivAt_id' _).const_mul w1).sin.const_mul (Ga / w1)))
  rw [hder.deriv]
  field_simp
  ring

/-- For ω > 0, the shape ω²/P of the shear stress spectrum equals 1/((ω − Ω²/ω)² + 1/τ²). -/
theorem stress_spectrum_resonance_form (ta w Om : ℝ) (hta : 0 < ta) (hw : 0 < w) (hOm : 0 < Om)
    (hne : (w ^ 2 - Om ^ 2) ^ 2 + w ^ 2 / ta ^ 2 ≠ 0)
    (hne1 : (w - Om ^ 2 / w) ^ 2 + 1 / ta ^ 2 ≠ 0) :
    w ^ 2 / ((w ^ 2 - Om ^ 2) ^ 2 + w ^ 2 / ta ^ 2) = 1 / ((w - Om ^ 2 / w) ^ 2 + 1 / ta ^ 2) := by
  field_simp

end ShearWavesInAMaxwellLiquid
